import Mathlib

/-!
# Cathode fall of a glow discharge: voltage and current against thickness

The cathode fall is a steady planar layer of thickness d at pressure p, with voltage V. Electrons ionise at the uniform Townsend rate α = a·p·exp(−B·p·d/V), with constants a and B. Each ion reaching the cathode releases γ electrons. Ions drift with mobility μ ∝ 1/p. At the outer edge the field vanishes and no ions enter.

In the first theorem x is the product p·d and Ls = ln(1 + 1/γ). The self-sustaining condition αd = Ls gives V/B = x/ln(a·x/Ls).

The normal state is that of least V at given pressure. In the second theorem ss is p·d divided by its normal value. Relative to their normal values, the voltage is v = ss/(1 + ln ss) and the current density is j = v²/ss³, by ion drift and Poisson's equation. These expressions are the starting points of the theorems.
-/

open Real

namespace CathodeFallOfAGlowDischarge

/-- For positive x, a and Ls with u = ln(a·x/Ls) ≠ 0, the derivative of the scaled fall voltage V/B = x/ln(a·x/Ls) with respect to x = p·d is (u − 1)/u². -/
theorem deriv_scaled_fall_voltage_wrt_pd (x a Ls : ℝ) (hx : 0 < x) (ha : 0 < a) (hLs : 0 < Ls) (hne : log (a * x / Ls) ≠ 0)
    (hne1 : (log (a * x / Ls)) ^ 2 ≠ 0) :
    deriv (fun x ↦ x / log (a * x / Ls)) x = (log (a * x / Ls) - 1) / (log (a * x / Ls)) ^ 2 := by
  have hder : HasDerivAt (fun x ↦ x / log (a * x / Ls)) _ x :=
    (hasDerivAt_id' _).fun_div ((((hasDerivAt_id' _).const_mul a).div_const Ls).log (by positivity)) hne
  rw [hder.deriv]
  field_simp

/-- For reduced thickness ss > 0 with 1 + ln ss ≠ 0, inserting the reduced voltage v = ss/(1 + ln ss) into the reduced current density v²/ss³ gives 1/(ss·(1 + ln ss)²). -/
theorem reduced_current_density_in_terms_of_thickness (ss : ℝ) (hss : 0 < ss) (hne : 1 + log ss ≠ 0) (hne1 : ss * (1 + log ss) ^ 2 ≠ 0) :
    (ss / (1 + log ss)) ^ 2 / ss ^ 3 = 1 / (ss * (1 + log ss) ^ 2) := by
  field_simp

end CathodeFallOfAGlowDischarge
